import Mathlib

/-!
# Ion-matrix sheath around a cylinder and a sphere: edge radius and thickness

An infinitely long cylindrical post, or a sphere, of radius aa in a plasma is stepped to potential −V₀. Singly charged ions of uniform density n₀ have not yet moved. Electrons are expelled to a sharp edge at radius rr, where the potential φ and the field vanish. Radii, including the variable rho, are measured from the axis or centre. The sheath thickness rr − aa is written ss, or u in the dose theorem.

Let s₀² = 2ε₀V₀/(en₀), with e the elementary charge and ε₀ the vacuum permittivity. For the post, Poisson's equation gives dφ/d(rho) = (en₀/(2ε₀))·(rr² − rho²)/rho and s₀² = rr²·log(rr/aa) − (rr² − aa²)/2. For the sphere, it gives s₀² = (2/3)(rr³/aa − 3rr²/2 + aa²/2). The post's dose, the number of sheath ions per unit post area, is n₀(u + u²/(2aa)). These expressions are taken as given.
-/

open Real

namespace IonMatrixSheathAroundACylinder

/-- The expression (rr² − rho²)/rho, which is the radial potential gradient around the post in units of en₀/(2ε₀), equals (rr − rho)(1 + rr/rho). -/
theorem cylinder_potential_gradient_factorization (rho rr : ℝ) (hrho : 0 < rho) (hrr : 0 < rr) :
    (rr - rho) * (1 + rr / rho) = (rr ^ 2 - rho ^ 2) / rho := by
  field_simp
  ring

/-- With the edge at radius aa + ss, the post's expression for s₀² equals (aa + ss)²·log(1 + ss/aa) − aa·ss − ss²/2. -/
theorem cylinder_sheath_relation_in_terms_of_thickness (aa ss : ℝ) (haa : 0 < aa) (hss : 0 < ss) :
    (aa + ss) ^ 2 * log ((aa + ss) / aa) - ((aa + ss) ^ 2 - aa ^ 2) / 2 = (aa + ss) ^ 2 * log (1 + ss / aa) - aa * ss - ss ^ 2 / 2 := by
  field_simp
  ring

/-- Putting the edge radius u + aa in place of the thickness u in the post's dose formula increases the dose divided by n₀ by u + 3aa/2. -/
theorem dose_excess_from_using_edge_radius_as_thickness (aa u : ℝ) (haa : 0 < aa) (hu : 0 < u) :
    u + aa + (u + aa) ^ 2 / (2 * aa) - (u + u ^ 2 / (2 * aa)) = u + 3 * aa / 2 := by
  field_simp
  ring

/-- The sphere's expression for s₀² factors into the squared thickness (rr − aa)² times (2rr + aa)/(3aa). -/
theorem sphere_sheath_relation_factorization (aa rr : ℝ) (haa : 0 < aa) (hrr : 0 < rr) :
    2 / 3 * (rr ^ 3 / aa - 3 * rr ^ 2 / 2 + aa ^ 2 / 2) = (rr - aa) ^ 2 * (2 * rr + aa) / (3 * aa) := by
  field_simp
  ring

/-- With the edge at radius aa + ss, the sphere's factored expression for s₀² equals ss²·(1 + 2ss/(3aa)). -/
theorem sphere_sheath_relation_in_terms_of_thickness (aa ss : ℝ) (haa : 0 < aa) (hss : 0 < ss) :
    (aa + ss - aa) ^ 2 * (2 * (aa + ss) + aa) / (3 * aa) = ss ^ 2 * (1 + 2 * ss / (3 * aa)) := by
  field_simp
  ring

end IonMatrixSheathAroundACylinder
